import Mathlib

/-!
# First quantum correction to the rotational partition function of spherical, symmetric and planar tops

A rigid molecule with principal moments of inertia I_a, I_b, I_c has the rotational constants A = ħ²/(2I_a), B = ħ²/(2I_b) and C = ħ²/(2I_c), which are positive energies. At high temperature T its rotational partition function is q = q₀(1 + δ + …), where q₀ is the classical value. The first quantum correction δ is taken as given by

k_B·T·δ = [2(A + B + C) − AB/C − BC/A − CA/B]/12,

with k_B the Boltzmann constant. The theorems simplify the right-hand side for three kinds of top. In them, a stands for A and b for B. A spherical top has A = B = C = b. A prolate symmetric top has C = B = b. A planar body has I_c = I_a + I_b, so that C = ab/(a + b).
-/

open Real

namespace FirstQuantumCorrectionToTheRotational

/-- For a spherical top, whose three rotational constants all equal b > 0, the expression for k_B·T·δ reduces to b/4. -/
theorem spherical_top_correction (b : ℝ) (hb : 0 < b) :
    (2 * (b + b + b) - b * b / b - b * b / b - b * b / b) / 12 = b / 4 := by
  field_simp
  ring

/-- For a symmetric top with rotational constants A = a > 0 and B = C = b > 0, the expression for k_B·T·δ reduces to (4b − b²/a)/12. -/
theorem symmetric_top_correction (a b : ℝ) (ha : 0 < a) (hb : 0 < b) :
    (2 * (a + b + b) - a * b / b - b * b / a - b * a / b) / 12 = (4 * b - b ^ 2 / a) / 12 := by
  field_simp
  ring

/-- For a planar rigid body with rotational constants A = a > 0, B = b > 0 and C = ab/(a + b), the expression for k_B·T·δ reduces to C/3. -/
theorem planar_top_correction (a b : ℝ) (ha : 0 < a) (hb : 0 < b) :
    (2 * (a + b + a * b / (a + b)) - a * b / (a * b / (a + b)) - b * (a * b / (a + b)) / a - a * b / (a + b) * a / b) / 12 = a * b / (a + b) / 3 := by
  field_simp
  ring

end FirstQuantumCorrectionToTheRotational
